import Mathlib

/-!
# Quartic bending term in a linear molecule with an orbitally degenerate electronic state

A linear molecule has a doubly degenerate harmonic bending mode with dimensionless amplitude q, and two electronic states with axial orbital angular momentum ±Λ (angular momenta in units of ħ). A quartic potential gq⁴ is treated to first order. With n₊ and n₋ quanta of the two circulations, v = n₊ + n₋ is the bending quantum number and l = n₊ − n₋ the vibrational angular momentum. Ladder operators give the expectation value of q⁴ as (v + 1)² + (n₊ + 1)(n₋ + 1) + n₊n₋, which is taken as given.

In both theorems v is the bending quantum number. In the first, K stands for l. In the second, Lm is Λ and K is the total axial angular momentum, vibrational plus orbital, so l = K − Λ in the +Λ state. All variables are taken as positive reals.
-/

open Real

namespace QuarticBendingTermInALinear

/-- With n₊ = (v + K)/2 and n₋ = (v − K)/2, where K is the vibrational angular momentum l, the expression (v + 1)² + (n₊ + 1)(n₋ + 1) + n₊n₋ for the expectation value of q⁴ equals [3(v + 1)² + 1 − K²]/2. -/
theorem quartic_expectation_in_terms_of_v_and_l (v K : ℝ) (hv : 0 < v) (hK : 0 < K) :
    (v + 1) ^ 2 + ((v + K) / 2 + 1) * ((v - K) / 2 + 1) + (v + K) * (v - K) / 4 = (3 * (v + 1) ^ 2 + 1 - K ^ 2) / 2 := by
  ring

/-- For the electronic state +Λ, where l = K − Λ, the expression [3(v + 1)² + 1 − l²]/2 for the expectation value of q⁴ equals [3(v + 1)² + 1 − K² − Λ²]/2 plus the term KΛ. -/
theorem quartic_expectation_in_plus_lambda_state (v K Lm : ℝ) (hv : 0 < v) (hK : 0 < K) (hLm : 0 < Lm) :
    (3 * (v + 1) ^ 2 + 1 - (K - Lm) ^ 2) / 2 = (3 * (v + 1) ^ 2 + 1 - K ^ 2 - Lm ^ 2) / 2 + K * Lm := by
  ring

end QuarticBendingTermInALinear
